import Mathlib

/-!
# Reduced mass in two-body Coulomb atoms and the mass ratio from the muonium 1S–2S interval

Two nonrelativistic point particles with masses m1, m2 and charges −e, +Ze interact through the Coulomb potential alone (ħ = c = 1). Ptot and prel are corresponding Cartesian components of the total and relative momentum. The reduced mass is μ = m1·m2/(m1 + m2). The levels Eₙ = −μg²/(2n²) are taken as given, with g = Zα and principal quantum number n.

For muonium, x = m2/m1 is the muon-to-electron mass ratio. The 1S–2S frequency is ν = ν∞·x/(1 + x), with ν∞ its value for an infinitely heavy muon, so x = ν/(ν∞ − ν). eta is a relative shift of ν.

For a bound state of energy −kap²/(2μ), Fock's projection maps a relative momentum of magnitude p onto the unit sphere in four dimensions, at polar angle χ = 2·arctan(p/kap), with sin χ = 2·kap·p/(kap² + p²).
-/

open Real

namespace ReducedMassInTwoBodyCoulomb

/-- For one Cartesian component, with particle momenta m1·Ptot/(m1 + m2) + prel and m2·Ptot/(m1 + m2) − prel, the sum of the two kinetic energies equals the centre-of-mass term Ptot²/(2(m1 + m2)) plus the relative term prel²/(2μ). -/
theorem kinetic_energy_splits_into_centre_of_mass_and_relative (m1 m2 Ptot prel : ℝ) (hm1 : 0 < m1) (hm2 : 0 < m2) :
    (m1 * Ptot / (m1 + m2) + prel) ^ 2 / (2 * m1) + (m2 * Ptot / (m1 + m2) - prel) ^ 2 / (2 * m2) = Ptot ^ 2 / (2 * (m1 + m2)) + prel ^ 2 / (2 * m1 * m2 / (m1 + m2)) := by
  field_simp
  ring

/-- If ν/ν∞ = x/(1 + x) is multiplied by 1 + eta with eta > 0, the mass ratio inferred as ν/(ν∞ − ν) changes by the relative amount (1 + x)·eta/(1 − x·eta), provided the denominators do not vanish. -/
theorem relative_change_of_inferred_mass_ratio_under_frequency_shift (x eta : ℝ) (hx : 0 < x) (heta : 0 < eta) (hne : 1 - x / (1 + x) * (1 + eta) ≠ 0)
    (hne1 : 1 - x * eta ≠ 0) :
    (x / (1 + x) * (1 + eta) / (1 - x / (1 + x) * (1 + eta)) - x) / x = (1 + x) * eta / (1 - x * eta) := by
  grind

/-- The polar part sin²χ·dχ/dp of the surface element on Fock's sphere equals (2·kap/(kap² + p²))³ times the radial factor p² of the momentum-space volume element. -/
theorem fock_projection_radial_surface_element (kap p : ℝ) (hkap : 0 < kap) (hp : 0 < p) :
    (2 * kap * p / (kap ^ 2 + p ^ 2)) ^ 2 * deriv (fun p ↦ 2 * arctan (p / kap)) p = (2 * kap / (kap ^ 2 + p ^ 2)) ^ 3 * p ^ 2 := by
  have hder : HasDerivAt (fun p ↦ 2 * arctan (p / kap)) _ p :=
    ((hasDerivAt_id' _).div_const kap).arctan.const_mul 2
  rw [hder.deriv]
  field_simp

/-- At fixed m1, g and n, the level energy satisfies m2·∂Eₙ/∂m2 = −κₙ²/(2·m2), where κₙ = μg/n. -/
theorem level_mass_derivative_in_terms_of_binding_momentum (m1 m2 g n : ℝ) (hm1 : 0 < m1) (hm2 : 0 < m2) (hg : 0 < g) (hn : 0 < n) :
    m2 * deriv (fun m2 ↦ (-(m1 * m2 / (m1 + m2))) * g ^ 2 / (2 * n ^ 2)) m2 = (-(m1 * m2 / (m1 + m2) * g / n) ^ 2) / (2 * m2) := by
  have hder : HasDerivAt (fun m2 ↦ (-(m1 * m2 / (m1 + m2))) * g ^ 2 / (2 * n ^ 2)) _ m2 :=
    ((((hasDerivAt_id' _).const_mul m1).fun_div ((hasDerivAt_id' _).const_add m1) (by positivity)).fun_neg.mul_const (g ^ 2)).div_const (2 * n ^ 2)
  rw [hder.deriv]
  field_simp
  ring

/-- At fixed m1, g and n, the level energy satisfies m2·∂Eₙ/∂m2 = Eₙ/(1 + m2/m1), so the factor multiplying Eₙ is the same for every level. -/
theorem level_mass_derivative_proportional_to_level_energy (m1 m2 g n : ℝ) (hm1 : 0 < m1) (hm2 : 0 < m2) (hg : 0 < g) (hn : 0 < n) :
    m2 * deriv (fun m2 ↦ (-(m1 * m2 / (m1 + m2))) * g ^ 2 / (2 * n ^ 2)) m2 = (-(m1 * m2 / (m1 + m2))) * g ^ 2 / (2 * n ^ 2) / (1 + m2 / m1) := by
  have hder : HasDerivAt (fun m2 ↦ (-(m1 * m2 / (m1 + m2))) * g ^ 2 / (2 * n ^ 2)) _ m2 :=
    ((((hasDerivAt_id' _).const_mul m1).fun_div ((hasDerivAt_id' _).const_add m1) (by positivity)).fun_neg.mul_const (g ^ 2)).div_const (2 * n ^ 2)
  rw [hder.deriv]
  field_simp
  ring

/-- At fixed m2, the logarithmic sensitivity of the reduced mass to m1 is m1·∂(ln μ)/∂m1 = 1/(1 + m1/m2). -/
theorem logarithmic_derivative_of_reduced_mass (m1 m2 : ℝ) (hm1 : 0 < m1) (hm2 : 0 < m2) :
    m1 * deriv (fun m1 ↦ log (m1 * m2 / (m1 + m2))) m1 = 1 / (1 + m1 / m2) := by
  have hder : HasDerivAt (fun m1 ↦ log (m1 * m2 / (m1 + m2))) _ m1 :=
    (((hasDerivAt_id' _).mul_const m2).fun_div ((hasDerivAt_id' _).add_const m2) (by positivity)).log (by positivity)
  rw [hder.deriv]
  field_simp
  ring

end ReducedMassInTwoBodyCoulomb
